import Mathlib

/-!
# Boundary-layer transport in the chloride growth of InAs

InAs grows by InCl + ¼ As₄ + ½ H₂ ⇌ InAs + HCl. Ideal gases diffuse steadily and isothermally across a boundary layer of thickness dl; the surface is at equilibrium. A gas has stoichiometric coefficient nu (negative for reactants), constant diffusivity Dd, bulk concentration cb and mass-transfer velocity h = Dd/dl; z is the height above the surface, j the growth flux.

Near equilibrium, neglecting Stefan flow, the growth flux is ss/(ro + 1/g4): ss is the supersaturation −ΔG/RT, g4 is h·cb for HCl, and ro sums the reactants' resistances nu²/(h·cb). The factor t scales HCl's mass-transfer velocity.

With Stefan flow (net molar flux −¾j), all gases share one diffusivity, z is measured in units of dl, y = j/(h × total concentration), and x1 and Xs are a gas's mole fractions in the bulk and at z.
-/

open Real

namespace BoundaryLayerTransportInTheChloride

/-- For the linear concentration profile cb + nu·j·(dl − z)/Dd, the diffusive flux given by Fick's law equals nu·j at every height z. -/
theorem linear_profile_carries_stoichiometric_flux (j z nu Dd dl cb : ℝ) (hDd : 0 < Dd) (hdl : 0 < dl) (hcb : 0 < cb) :
    (-Dd) * deriv (fun z ↦ cb + nu * j * (dl - z) / Dd) z = nu * j := by
  have hder : HasDerivAt (fun z ↦ cb + nu * j * (dl - z) / Dd) _ z :=
    ((((hasDerivAt_id' _).const_sub dl).const_mul (nu * j)).div_const Dd).const_add cb
  rw [hder.deriv]
  field_simp

/-- In the linear growth law at positive supersaturation, the logarithmic derivative of the growth flux with respect to the factor t scaling HCl's mass-transfer velocity, taken at t = 1, equals HCl's share of the total resistance, (1/g4)/(ro + 1/g4). -/
theorem growth_sensitivity_to_hcl_transfer_eq_resistance_share (g4 ss ro : ℝ) (hg4 : 0 < g4) (hss : 0 < ss) (hro : 0 < ro) :
    deriv (fun t ↦ log (ss / (ro + 1 / (g4 * t)))) 1 = 1 / g4 / (ro + 1 / g4) := by
  have hder : HasDerivAt (fun t ↦ log (ss / (ro + 1 / (g4 * t)))) _ 1 :=
    ((hasDerivAt_const _ ss).fun_div (((hasDerivAt_const _ 1).fun_div ((hasDerivAt_id' _).const_mul g4) (by positivity)).const_add ro) (by positivity)).log (by positivity)
  rw [hder.deriv]
  field_simp
  ring

/-- The mole-fraction profile Xs = −4·nu/3 + (x1 + 4·nu/3)·exp(−3y(z − 1)/4) satisfies the dimensionless flux law with Stefan flow: the diffusive flux −dXs/dz plus the convective flux −¾·y·Xs equals nu·y. -/
theorem exponential_profile_satisfies_stefan_flux_law (z y nu x1 Xs : ℝ) (hx1 : 0 < x1)
    (eXs : Xs = (-4) * nu / 3 + (x1 + 4 * nu / 3) * exp ((-3) * y * (z - 1) / 4)) :
    (-deriv (fun z ↦ (-4) * nu / 3 + (x1 + 4 * nu / 3) * exp ((-3) * y * (z - 1) / 4)) z) - 3 * y * Xs / 4 = nu * y := by
  subst eXs
  have hder : HasDerivAt (fun z ↦ (-4) * nu / 3 + (x1 + 4 * nu / 3) * exp ((-3) * y * (z - 1) / 4)) _ z :=
    (((((hasDerivAt_id' _).sub_const 1).const_mul ((-3) * y)).div_const 4).exp.const_mul (x1 + 4 * nu / 3)).const_add ((-4) * nu / 3)
  rw [hder.deriv]
  ring

end BoundaryLayerTransportInTheChloride
